import Mathlib

/-!
# Bitline difference and end of saturation of a DRAM sense pair

Two matched, cross-coupled NMOS transistors sense the voltage difference v between two bitlines. The driver of their common source keeps the transistor with its drain on the high bitline exactly at threshold, so only the low bitline discharges. The other transistor is saturated while v ≤ Vs, where Vs is the constant threshold voltage, and its current is then (B/2)·v², with B the transconductance parameter. Each bitline has the constant capacitance Cs to ground. The time tau counts from the start of this drive, and x0 is v at tau = 0.

A weighted straight-line fit of 1/v against time has the slope −kk and passes through the point (tm, um), where tm is the weighted mean of the reading times and um that of the values of 1/v. The fitted end of saturation, where the line reaches 1/Vs, is tm + (um − 1/Vs)/kk.
-/

open Real

namespace BitlineDifferenceAndEndOfSaturation

/-- The bitline difference x0 / (1 − B·x0·tau/(2·Cs)) has a time derivative equal to B/(2·Cs) times its own square, at any positive time at which the denominator is not zero. -/
theorem deriv_bitline_difference_eq_const_mul_sq (x0 B Cs tau : ℝ) (hx0 : 0 < x0) (hB : 0 < B) (hCs : 0 < Cs) (htau : 0 < tau)
    (hne : 1 - B * x0 * tau / (2 * Cs) ≠ 0) :
    deriv (fun tau ↦ x0 / (1 - B * x0 * tau / (2 * Cs))) tau = B / (2 * Cs) * (x0 / (1 - B * x0 * tau / (2 * Cs))) ^ 2 := by
  have hder : HasDerivAt (fun tau ↦ x0 / (1 - B * x0 * tau / (2 * Cs))) _ tau :=
    (hasDerivAt_const _ x0).fun_div ((((hasDerivAt_id' _).const_mul (B * x0)).div_const (2 * Cs)).const_sub 1) hne
  rw [hder.deriv]
  field_simp
  ring

/-- With um, tm and Vs held fixed, the derivative of the fitted end of saturation with respect to kk is minus the difference between that time and tm, divided by kk. -/
theorem deriv_saturation_end_wrt_slope_parameter (um kk Vs tm : ℝ) (hum : 0 < um) (hkk : 0 < kk) (hVs : 0 < Vs) (htm : 0 < tm) :
    deriv (fun kk ↦ tm + (um - 1 / Vs) / kk) kk = (-((um - 1 / Vs) / kk)) / kk := by
  have hder : HasDerivAt (fun kk ↦ tm + (um - 1 / Vs) / kk) _ kk :=
    ((hasDerivAt_const _ (um - 1 / Vs)).fun_div (hasDerivAt_id' _) (by positivity)).const_add tm
  rw [hder.deriv]
  ring

end BitlineDifferenceAndEndOfSaturation
